import Mathlib

/-!
# Excess temperature of a coated cylindrical lead

A long metal lead of radius w carries a coating of outer radius s and sits in a liquid. In the steady state it gives off a fixed heat q per unit time and unit length through its side. Heat flows only radially, the contact between metal and coating is perfect, and the coating contains no heat source. The conductivity k of the coating and the heat transfer coefficient h at the outer surface are constants. The excess temperature, that of the metal surface minus that of the bulk liquid, is then x · log(s/w) + y · w/s, with the natural logarithm. Here x = q/(2πk) and y = q/(2πwh) are both temperatures, and w · y/x equals k/h.
-/

open Real

namespace ExcessTemperatureOfACoatedCylindrical

/-- The derivative of the excess temperature with respect to the outer radius s of the coating is x · (s − w · y/x) / s². -/
theorem deriv_excess_temperature_wrt_outer_radius (x y w s : ℝ) (hx : 0 < x) (hy : 0 < y) (hw : 0 < w) (hs : 0 < s) :
    deriv (fun s ↦ x * log (s / w) + y * w / s) s = x * (s - w * y / x) / s ^ 2 := by
  have hder : HasDerivAt (fun s ↦ x * log (s / w) + y * w / s) _ s :=
    ((((hasDerivAt_id' _).div_const w).log (by positivity)).const_mul x).fun_add ((hasDerivAt_const _ (y * w)).fun_div (hasDerivAt_id' _) (by positivity))
  rw [hder.deriv]
  field_simp
  ring

/-- At the outer radius w · y/x, which is k/h, the excess temperature equals x · (1 + log(y/x)). -/
theorem excess_temperature_at_outer_radius_k_div_h (x y w : ℝ) (hx : 0 < x) (hy : 0 < y) (hw : 0 < w) :
    x * log (w * y / x / w) + y * w / (w * y / x) = x * (1 + log (y / x)) := by
  field_simp
  ring

end ExcessTemperatureOfACoatedCylindrical
